import Mathlib

/-!
# Small-signal conductances and supply gain of a PMOS linear regulator

A linear regulator's PMOS pass transistor is saturated and obeys the square law: its drain current is Ks/2·(xs − vt)²·(1 + ls·ys). Here xs is the source–gate voltage, ys the source–drain voltage, vt the threshold magnitude, Ks the square-law coefficient and ls the channel-length modulation parameter. At the operating point xs = vt + ov (ov is the overdrive), ys = vs, and the current is Iop. The derivatives of the current in xs and ys there are the transconductance gm and channel conductance gds.

If feedforward moves the gate by k times the supply change, the low-frequency small-signal supply gain has numerator gm·(1 − k) + gds and a denominator independent of k. At full load, sm and sd denote gm and gds, and k0s = 1 + sd/sm is the k that nulls the gain. At fixed input and output voltages, quartering the load current halves gm and quarters gds.
-/

open Real

namespace SmallSignalConductancesAndSupplyGain

/-- At the operating point, the derivative of the drain current with respect to the source–gate voltage is 2·Iop/ov. -/
theorem transconductance_eq_twice_current_div_overdrive (Ks vt ov ls vs Iop : ℝ) (hKs : 0 < Ks) (hvt : 0 < vt) (hov : 0 < ov) (hls : 0 < ls)
    (hvs : 0 < vs) (eIop : Iop = Ks / 2 * ov ^ 2 * (1 + ls * vs)) :
    deriv (fun xs ↦ Ks / 2 * (xs - vt) ^ 2 * (1 + ls * vs)) (vt + ov) = 2 * Iop / ov := by
  subst eIop
  have hder : HasDerivAt (fun xs ↦ Ks / 2 * (xs - vt) ^ 2 * (1 + ls * vs)) _ (vt + ov) :=
    ((((hasDerivAt_id' _).sub_const vt).fun_pow 2).const_mul (Ks / 2)).mul_const (1 + ls * vs)
  rw [hder.deriv]
  field_simp
  ring

/-- At the operating point, the derivative of the drain current with respect to the source–drain voltage is ls·Iop/(1 + ls·vs). -/
theorem channel_conductance_at_operating_point (Ks vt ov ls vs Iop : ℝ) (hKs : 0 < Ks) (hvt : 0 < vt) (hov : 0 < ov) (hls : 0 < ls)
    (hvs : 0 < vs) (eIop : Iop = Ks / 2 * ov ^ 2 * (1 + ls * vs)) :
    deriv (fun ys ↦ Ks / 2 * (vt + ov - vt) ^ 2 * (1 + ls * ys)) vs = ls * Iop / (1 + ls * vs) := by
  subst eIop
  have hder : HasDerivAt (fun ys ↦ Ks / 2 * (vt + ov - vt) ^ 2 * (1 + ls * ys)) _ vs :=
    (((hasDerivAt_id' _).const_mul ls).const_add 1).const_mul (Ks / 2 * (vt + ov - vt) ^ 2)
  rw [hder.deriv]
  field_simp
  ring

/-- For nonzero channel conductance, the square law gives 1 + gm/gds = 1 + 2·(1 + ls·vs)/(ls·ov) at the operating point. -/
theorem one_add_transconductance_div_channel_conductance (Ks vt ov ls vs : ℝ) (hKs : 0 < Ks) (hvt : 0 < vt) (hov : 0 < ov) (hls : 0 < ls)
    (hvs : 0 < vs)
    (hne : deriv (fun ys ↦ Ks / 2 * (vt + ov - vt) ^ 2 * (1 + ls * ys)) vs ≠ 0) :
    1 + deriv (fun xs ↦ Ks / 2 * (xs - vt) ^ 2 * (1 + ls * vs)) (vt + ov) / deriv (fun ys ↦ Ks / 2 * (vt + ov - vt) ^ 2 * (1 + ls * ys)) vs = 1 + 2 * (1 + ls * vs) / (ls * ov) := by
  have hder1 : HasDerivAt (fun xs ↦ Ks / 2 * (xs - vt) ^ 2 * (1 + ls * vs)) _ (vt + ov) :=
    ((((hasDerivAt_id' _).sub_const vt).fun_pow 2).const_mul (Ks / 2)).mul_const (1 + ls * vs)
  have hder2 : HasDerivAt (fun ys ↦ Ks / 2 * (vt + ov - vt) ^ 2 * (1 + ls * ys)) _ vs :=
    (((hasDerivAt_id' _).const_mul ls).const_add 1).const_mul (Ks / 2 * (vt + ov - vt) ^ 2)
  rw [hder1.deriv, hder2.deriv]
  grind

/-- With the quarter-load conductances sm/2 and sd/4 and the feedforward coefficient left at the full-load null k0s, the numerator of the supply gain equals −sd/4, the negative of the quarter-load channel conductance. -/
theorem supply_gain_numerator_at_quarter_load (sm sd k0s : ℝ) (hsm : 0 < sm) (hsd : 0 < sd) (ek0s : k0s = 1 + sd / sm) :
    sm / 2 * (1 - k0s) + sd / 4 = (-sd) / 4 := by
  subst ek0s
  field_simp
  ring

end SmallSignalConductancesAndSupplyGain
